import Mathlib

/-!
# Sticking and site closure for HCl on GaAs(100)

HCl from a uniform ideal gas at rest, with a Maxwell distribution at temperature T, strikes a flat GaAs(100) surface. A molecule hitting an open site reacts exactly when its total translational energy is at least the threshold E₀. Averaged over the molecules striking open sites, the sticking probability is s = (1 + eps)·exp(−eps), where eps = E₀/(kT) and k is the Boltzmann constant. At fixed E₀, the operation −eps·d/d(eps) is the same as T·d/dT.

Each reactive impact closes one site, closed sites do not react, and no product leaves. Starting from a fully open surface, the fraction of closed sites is θ = 1 − exp(−x). Here x = t/τ is the dose time t divided by the time constant τ = N/(J·s), with N the number of reactive sites per area and J the impingement flux.
-/

open Real

namespace StickingAndSiteClosureForHcl

/-- For eps > 0, the logarithmic slope d ln s/d ln T of the sticking probability at fixed threshold, written as −eps·d(ln s)/d(eps), equals eps²/(1 + eps). -/
theorem sticking_probability_log_temperature_slope (eps : ℝ) (heps : 0 < eps) :
    (-eps) * deriv (fun eps ↦ log ((1 + eps) * exp (-eps))) eps = eps ^ 2 / (1 + eps) := by
  have hder : HasDerivAt (fun eps ↦ log ((1 + eps) * exp (-eps))) _ eps :=
    (((hasDerivAt_id' _).const_add 1).fun_mul (hasDerivAt_id' _).fun_neg.exp).log (by positivity)
  rw [hder.deriv]
  field_simp
  ring

/-- For x > 0, the closed fraction θ = 1 − exp(−x) satisfies the rate equation dθ/dx = 1 − θ. -/
theorem closed_fraction_satisfies_rate_equation (x : ℝ) (hx : 0 < x) :
    deriv (fun x ↦ 1 - exp (-x)) x = 1 - (1 - exp (-x)) := by
  have hder : HasDerivAt (fun x ↦ 1 - exp (-x)) _ x :=
    (hasDerivAt_id' _).fun_neg.exp.const_sub 1
  rw [hder.deriv]
  ring

end StickingAndSiteClosureForHcl
